import Mathlib

/-!
# Electron–electron T² resistivity below the umklapp threshold

Electrons of density n = k_F³/(3π²) occupy one spin-degenerate band on a simple cubic lattice. Impurity scattering dominates, k_BT ≪ E_F, and opposite spins collide through a constant matrix element, treated by the golden rule in the Boltzmann equation. The resistivity weights each collision by (Δv_x)², where Δ means incoming minus outgoing. For a nearest-neighbor band without umklapp, the velocity change Δv_x is proportional to Δ(k_x³) at leading order.

Here b is the lattice constant, hb is ħ, M the band mass, Us the matrix element, Th the thermal energy k_BT, and ks the Fermi wave number k_F. We write v_F = hb·ks/M, E_F = hb²·ks²/(2M) and g = Us·M·ks/(2π²·hb²). P is the x component of a colliding pair's total wave vector. The x components of the wave vectors are P/2 ± p for the incoming electrons and P/2 ± q for the outgoing ones.
-/

open Real

namespace ElectronElectronTResistivityBelowThe

/-- At the umklapp threshold, where 4k_F equals the shortest reciprocal lattice vector length 2π/b, the density k_F³/(3π²) equals π/(24b³). -/
theorem umklapp_threshold_density (b : ℝ) (hb : 0 < b) :
    (2 * π / (4 * b)) ^ 3 / (3 * π ^ 2) = π / (24 * b ^ 3) := by
  field_simp
  ring

/-- The product of the golden-rule prefactor π·Us²/(hb·Th), the energy factor (2π²/3)·Th³, the Fermi-surface factor M⁴·ks/(16π⁶·hb⁸) and the velocity weight 4v_F²/3, divided by n/M, equals the collision rate Γ₀ = π³·g²·Th²/(3·hb·E_F). -/
theorem golden_rule_factors_combine_to_collision_rate (hb M Us Th ks : ℝ) (hhb : 0 < hb) (hM : 0 < M) (hUs : 0 < Us) (hTh : 0 < Th)
    (hks : 0 < ks) :
    π * Us ^ 2 / (hb * Th) * (2 * π ^ 2 / 3) * Th ^ 3 * (M ^ 4 * ks / (16 * π ^ 6 * hb ^ 8)) * (4 * (hb * ks / M) ^ 2 / 3) / (ks ^ 3 / (3 * π ^ 2 * M)) = π ^ 3 * (Us * M * ks / (2 * π ^ 2 * hb ^ 2)) ^ 2 * Th ^ 2 / (3 * hb * (hb ^ 2 * ks ^ 2 / (2 * M))) := by
  field_simp
  ring

/-- In a collision that conserves wave vector, the sum of k_x³ over the incoming pair minus that over the outgoing pair is 3P(p² − q²). This is stated for positive P, p and q. -/
theorem change_of_kx_cubed_in_normal_collision (P p q : ℝ) (hP : 0 < P) (hp : 0 < p) (hq : 0 < q) :
    (P / 2 + p) ^ 3 + (P / 2 - p) ^ 3 - (P / 2 + q) ^ 3 - (P / 2 - q) ^ 3 = 3 * P * (p ^ 2 - q ^ 2) := by
  ring

end ElectronElectronTResistivityBelowThe
